import Mathlib

/-!
# Hopping moments in a black phosphorus layer

A single puckered layer of black phosphorus is described by a tight-binding model with one orthonormal orbital per atom and two sublattices. The real numbers u1, u2, u3 and u5 are the hoppings between the sublattices, taken as matrix elements of the Hamiltonian without an extra minus sign. From an atom of the first sublattice, they lead to 2, 1, 2 and 1 neighbours, with displacements x1, x1 − L/2, x1 − L and x1 + L/2 along the armchair direction, where L is the armchair period. Summed over these neighbours, DD is the total of the hoppings, PP the total of hopping times armchair displacement, and SS the total of hopping times squared armchair displacement.
-/

open Real

namespace HoppingMomentsInABlackPhosphorus

/-- The first moment PP of the hoppings is x1 times their sum DD, plus L/2 times (u5 − u2 − 4·u3). -/
theorem first_hopping_moment_eq_x1_part_add_period_part (u1 u2 u3 u5 x1 L DD PP : ℝ) (eDD : DD = 2 * u1 + u2 + 2 * u3 + u5)
    (ePP : PP = 2 * u1 * x1 + u2 * (x1 - L / 2) + 2 * u3 * (x1 - L) + u5 * (x1 + L / 2)) :
    PP = x1 * DD + L / 2 * (u5 - u2 - 4 * u3) := by
  subst ePP eDD
  ring

/-- The combination PP² − DD·SS equals −L²/4 times a weighted sum of products of two different hoppings. The displacement x1 cancels from it. -/
theorem hopping_moment_combination_eq_pair_products (u1 u2 u3 u5 x1 L DD PP SS : ℝ) (eDD : DD = 2 * u1 + u2 + 2 * u3 + u5)
    (ePP : PP = 2 * u1 * x1 + u2 * (x1 - L / 2) + 2 * u3 * (x1 - L) + u5 * (x1 + L / 2))
    (eSS : SS = 2 * u1 * x1 ^ 2 + u2 * (x1 - L / 2) ^ 2 + 2 * u3 * (x1 - L) ^ 2 + u5 * (x1 + L / 2) ^ 2) :
    PP ^ 2 - DD * SS = (-L ^ 2) / 4 * (2 * u1 * u2 + 16 * u1 * u3 + 2 * u1 * u5 + 2 * u2 * u3 + 4 * u2 * u5 + 18 * u3 * u5) := by
  subst eSS ePP eDD
  ring

end HoppingMomentsInABlackPhosphorus
